import Mathlib

/-!
# Chloride burial and removal in hafnia grown from HfCl₄ and water

Hafnia grows from alternating HfCl₄ and water pulses. Every metal pulse adds n exposed chloride ligands per area and permanently buries a fraction b of older survivors; every water pulse leaves a fraction f of exposed ligands. In steady state, xsym is the exposed density after water and Bsym the burial per cycle; rsym = f(1−b). For films starting chloride-free and ending with water, total chlorine per area versus cycle number approaches a line with slope Bsym and intercept Asym.

In the inversion, q denotes this slope, a the intercept, and Ds = a·n/(n−q) the steady density of old survivors left exposed by a metal pulse. The inferred burial fraction is q/(q+Ds), the inferred survival fraction fs = (q+Ds)/(n+Ds).

Finally, rs is the ratio of steady burial with two water pulses per cycle (survival f²) to that with one.
-/

open Real

namespace ChlorideBurialAndRemovalInHafnia

/-- The intercept xsym·(1 − b/(1 − rsym)) equals (xsym − Bsym)(1 − Bsym/n), where xsym − Bsym is the density of old survivors left exposed by a steady metal pulse. -/
theorem intercept_in_terms_of_exposed_survivors (b f n Bsym rsym xsym Asym : ℝ) (hb : 0 < b) (hf : 0 < f) (hn : 0 < n)
    (hne : 1 - f * (1 - b) ≠ 0) (hne1 : 1 - rsym ≠ 0)
    (eBsym : Bsym = b * f * n / (1 - f * (1 - b))) (ersym : rsym = f * (1 - b))
    (exsym : xsym = f * n / (1 - rsym)) (eAsym : Asym = (xsym - Bsym) * (1 - Bsym / n)) :
    xsym * (1 - b / (1 - rsym)) = Asym := by
  subst eAsym exsym ersym eBsym
  field_simp
  ring

/-- At fixed slope q and intercept a, the derivative of the density Ds of exposed old survivors with respect to the added chloride n is −q·Ds/(n(n − q)). -/
theorem exposed_survivors_deriv_added_chloride (n a q Ds : ℝ) (hn : 0 < n) (ha : 0 < a) (hq : 0 < q) (hne : n - q ≠ 0)
    (hne1 : n * (n - q) ≠ 0) (eDs : Ds = a * n / (n - q)) :
    deriv (fun n ↦ a * n / (n - q)) n = (-q) * Ds / (n * (n - q)) := by
  subst eDs
  have hder : HasDerivAt (fun n ↦ a * n / (n - q)) _ n :=
    ((hasDerivAt_id' _).const_mul a).fun_div ((hasDerivAt_id' _).sub_const q) hne
  rw [hder.deriv]
  field_simp
  ring

/-- At fixed slope q and added chloride n, the derivative of the inferred burial fraction with respect to the intercept a is −q·n/((q + Ds)²(n − q)). -/
theorem burial_fraction_deriv_intercept (n a q Ds : ℝ) (hn : 0 < n) (ha : 0 < a) (hq : 0 < q) (hne : n - q ≠ 0)
    (hne1 : q + a * n / (n - q) ≠ 0) (hne2 : (q + Ds) ^ 2 * (n - q) ≠ 0)
    (eDs : Ds = a * n / (n - q)) :
    deriv (fun a ↦ q / (q + a * n / (n - q))) a = (-q) * n / ((q + Ds) ^ 2 * (n - q)) := by
  subst eDs
  have hder : HasDerivAt (fun a ↦ q / (q + a * n / (n - q))) _ a :=
    (hasDerivAt_const _ q).fun_div ((((hasDerivAt_id' _).mul_const n).div_const (n - q)).const_add q) hne1
  rw [hder.deriv]
  field_simp
  ring

/-- At fixed intercept a and added chloride n, the derivative of the inferred burial fraction with respect to the slope q is Ds(n − 2q)/((q + Ds)²(n − q)). -/
theorem burial_fraction_deriv_slope (n a q Ds : ℝ) (hn : 0 < n) (ha : 0 < a) (hq : 0 < q) (hne : n - q ≠ 0)
    (hne1 : q + a * n / (n - q) ≠ 0) (hne2 : (q + Ds) ^ 2 * (n - q) ≠ 0)
    (eDs : Ds = a * n / (n - q)) :
    deriv (fun q ↦ q / (q + a * n / (n - q))) q = Ds * (n - 2 * q) / ((q + Ds) ^ 2 * (n - q)) := by
  subst eDs
  have hder : HasDerivAt (fun q ↦ q / (q + a * n / (n - q))) _ q :=
    (hasDerivAt_id' _).fun_div ((hasDerivAt_id' _).fun_add ((hasDerivAt_const _ (a * n)).fun_div ((hasDerivAt_id' _).const_sub n) hne)) hne1
  rw [hder.deriv]
  field_simp
  ring

/-- At fixed slope q and intercept a, the derivative of the inferred burial fraction with respect to the added chloride n is q²·Ds/((q + Ds)²·n·(n − q)). -/
theorem burial_fraction_deriv_added_chloride (n a q Ds : ℝ) (hn : 0 < n) (ha : 0 < a) (hq : 0 < q) (hne : n - q ≠ 0)
    (hne1 : q + a * n / (n - q) ≠ 0) (hne2 : (q + Ds) ^ 2 * n * (n - q) ≠ 0)
    (eDs : Ds = a * n / (n - q)) :
    deriv (fun n ↦ q / (q + a * n / (n - q))) n = q ^ 2 * Ds / ((q + Ds) ^ 2 * n * (n - q)) := by
  subst eDs
  have hder : HasDerivAt (fun n ↦ q / (q + a * n / (n - q))) _ n :=
    (hasDerivAt_const _ q).fun_div ((((hasDerivAt_id' _).const_mul a).fun_div ((hasDerivAt_id' _).sub_const q) hne).const_add q) hne1
  rw [hder.deriv]
  field_simp
  ring

/-- At fixed slope q and added chloride n, the derivative of the inferred survival fraction with respect to the intercept a is n/(n + Ds)². -/
theorem survival_fraction_deriv_intercept (n a q Ds : ℝ) (hn : 0 < n) (ha : 0 < a) (hq : 0 < q) (hne : n - q ≠ 0)
    (hne1 : n + a * n / (n - q) ≠ 0) (hne2 : (n + Ds) ^ 2 ≠ 0) (eDs : Ds = a * n / (n - q)) :
    deriv (fun a ↦ (q + a * n / (n - q)) / (n + a * n / (n - q))) a = n / (n + Ds) ^ 2 := by
  subst eDs
  have hder : HasDerivAt (fun a ↦ (q + a * n / (n - q)) / (n + a * n / (n - q))) _ a :=
    ((((hasDerivAt_id' _).mul_const n).div_const (n - q)).const_add q).fun_div ((((hasDerivAt_id' _).mul_const n).div_const (n - q)).const_add n) hne1
  rw [hder.deriv]
  field_simp
  ring

/-- At fixed intercept a and added chloride n, the derivative of the inferred survival fraction with respect to the slope q is (n + 2Ds)/(n + Ds)². -/
theorem survival_fraction_deriv_slope (n a q Ds : ℝ) (hn : 0 < n) (ha : 0 < a) (hq : 0 < q) (hne : n - q ≠ 0)
    (hne1 : n + a * n / (n - q) ≠ 0) (hne2 : (n + Ds) ^ 2 ≠ 0) (eDs : Ds = a * n / (n - q)) :
    deriv (fun q ↦ (q + a * n / (n - q)) / (n + a * n / (n - q))) q = (n + 2 * Ds) / (n + Ds) ^ 2 := by
  subst eDs
  have hder : HasDerivAt (fun q ↦ (q + a * n / (n - q)) / (n + a * n / (n - q))) _ q :=
    ((hasDerivAt_id' _).fun_add ((hasDerivAt_const _ (a * n)).fun_div ((hasDerivAt_id' _).const_sub n) hne)).fun_div (((hasDerivAt_const _ (a * n)).fun_div ((hasDerivAt_id' _).const_sub n) hne).const_add n) hne1
  rw [hder.deriv]
  field_simp
  ring

/-- At fixed slope q and intercept a, the derivative of the inferred survival fraction with respect to the added chloride n is −(q + Ds + q·Ds/n)/(n + Ds)². -/
theorem survival_fraction_deriv_added_chloride (n a q Ds : ℝ) (hn : 0 < n) (ha : 0 < a) (hq : 0 < q) (hne : n - q ≠ 0)
    (hne1 : n + a * n / (n - q) ≠ 0) (hne2 : (n + Ds) ^ 2 ≠ 0) (eDs : Ds = a * n / (n - q)) :
    deriv (fun n ↦ (q + a * n / (n - q)) / (n + a * n / (n - q))) n = (-(q + Ds + q * Ds / n)) / (n + Ds) ^ 2 := by
  subst eDs
  have hder : HasDerivAt (fun n ↦ (q + a * n / (n - q)) / (n + a * n / (n - q))) _ n :=
    ((((hasDerivAt_id' _).const_mul a).fun_div ((hasDerivAt_id' _).sub_const q) hne).const_add q).fun_div ((hasDerivAt_id' _).fun_add (((hasDerivAt_id' _).const_mul a).fun_div ((hasDerivAt_id' _).sub_const q) hne)) hne1
  rw [hder.deriv]
  field_simp
  ring

/-- At fixed slope q and intercept a, the derivative of the predicted one-cycle chlorine density n·fs with respect to the added chloride n is fs + n·∂fs/∂n. -/
theorem one_cycle_chlorine_deriv_added_chloride (n a q Ds fs : ℝ) (hn : 0 < n) (ha : 0 < a) (hq : 0 < q) (hne : n - q ≠ 0)
    (hne1 : n + Ds ≠ 0) (hne2 : n + a * n / (n - q) ≠ 0) (eDs : Ds = a * n / (n - q))
    (efs : fs = (q + Ds) / (n + Ds)) :
    deriv (fun n ↦ n * ((q + a * n / (n - q)) / (n + a * n / (n - q)))) n = fs + n * deriv (fun n ↦ (q + a * n / (n - q)) / (n + a * n / (n - q))) n := by
  subst efs eDs
  have hder1 : HasDerivAt (fun n ↦ n * ((q + a * n / (n - q)) / (n + a * n / (n - q)))) _ n :=
    (hasDerivAt_id' _).fun_mul (((((hasDerivAt_id' _).const_mul a).fun_div ((hasDerivAt_id' _).sub_const q) hne).const_add q).fun_div ((hasDerivAt_id' _).fun_add (((hasDerivAt_id' _).const_mul a).fun_div ((hasDerivAt_id' _).sub_const q) hne)) hne2)
  have hder2 : HasDerivAt (fun n ↦ (q + a * n / (n - q)) / (n + a * n / (n - q))) _ n :=
    ((((hasDerivAt_id' _).const_mul a).fun_div ((hasDerivAt_id' _).sub_const q) hne).const_add q).fun_div ((hasDerivAt_id' _).fun_add (((hasDerivAt_id' _).const_mul a).fun_div ((hasDerivAt_id' _).sub_const q) hne)) hne2
  rw [hder1.deriv, hder2.deriv]
  ring

/-- Multiplying the steady burial Bsym by rs = f(1 − f(1 − b))/(1 − f²(1 − b)) gives b·f²·n/(1 − f²(1 − b)), the steady-burial expression with the survival fraction f replaced by f². -/
theorem ratio_times_burial_eq_two_water_pulse_burial (b f n Bsym rs : ℝ) (hb : 0 < b) (hf : 0 < f) (hn : 0 < n) (hne : 1 - f * (1 - b) ≠ 0)
    (hne1 : 1 - f ^ 2 * (1 - b) ≠ 0) (eBsym : Bsym = b * f * n / (1 - f * (1 - b)))
    (ers : rs = f * (1 - f * (1 - b)) / (1 - f ^ 2 * (1 - b))) :
    rs * Bsym = b * f ^ 2 * n / (1 - f ^ 2 * (1 - b)) := by
  subst ers eBsym
  field_simp

/-- At fixed survival fraction f, the ratio of steady burial with two water pulses to that with one has the derivative f²(1 − f)/(1 − f²(1 − b))² with respect to the burial fraction b. -/
theorem two_water_pulse_ratio_deriv_burial_fraction (b f : ℝ) (hb : 0 < b) (hf : 0 < f) (hne : 1 - f ^ 2 * (1 - b) ≠ 0)
    (hne1 : (1 - f ^ 2 * (1 - b)) ^ 2 ≠ 0) :
    deriv (fun b ↦ f * (1 - f * (1 - b)) / (1 - f ^ 2 * (1 - b))) b = f ^ 2 * (1 - f) / (1 - f ^ 2 * (1 - b)) ^ 2 := by
  have hder : HasDerivAt (fun b ↦ f * (1 - f * (1 - b)) / (1 - f ^ 2 * (1 - b))) _ b :=
    (((((hasDerivAt_id' _).const_sub 1).const_mul f).const_sub 1).const_mul f).fun_div ((((hasDerivAt_id' _).const_sub 1).const_mul (f ^ 2)).const_sub 1) hne
  rw [hder.deriv]
  ring

end ChlorideBurialAndRemovalInHafnia
